import Mathlib

/-!
# Kernel identities for a subtracted Kramers–Kronig relation with a bounded tail error

A causal, linear dielectric function ε₁ + iε₂ has ε₁ even and ε₂ odd in frequency. The absorption ε₂ is known up to the angular frequency W and is nonnegative beyond it. ε₁ is known at the anchor frequency w1 and sought at the frequency w, both below W; x is the integration frequency. Subtracting the dispersion relation at w1 and truncating it at W gives an estimate of ε₁(w). The true value lies between this estimate and a second edge, the estimate plus T₁(w² − w1²)/(W² − w²), where T₁ is the contribution of the absorption above W to ε₁(w1). p is a chosen positive fraction of T₁.

For a Lorentz oscillator, y and v are photon energies, aj is the resonance energy and cj the width, all divided by the cutoff energy ħW. Its Lorentz denominator at y is (aj² − y²)² + cj²y².
-/

open Real

namespace KernelIdentitiesForASubtractedKramers

/-- The dispersion kernels 1/(x − w) and 1/(x + w), from the positive and negative frequency half-axes, add up to 2x/(x² − w²). -/
theorem folded_dispersion_kernel (x w : ℝ) (hx : 0 < x) (hw : 0 < w) (hne : x - w ≠ 0) (hne1 : x ^ 2 - w ^ 2 ≠ 0) :
    1 / (x - w) + 1 / (x + w) = 2 * x / (x ^ 2 - w ^ 2) := by
  field_simp
  ring

/-- The difference between the dispersion kernels for the frequency w and the anchor w1 is a single fraction with numerator w² − w1² and the product of both denominators below. -/
theorem subtracted_kernel_eq_product_form (x w w1 : ℝ) (hx : 0 < x) (hw : 0 < w) (hw1 : 0 < w1) (hne : x ^ 2 - w ^ 2 ≠ 0)
    (hne1 : x ^ 2 - w1 ^ 2 ≠ 0) (hne2 : (x ^ 2 - w ^ 2) * (x ^ 2 - w1 ^ 2) ≠ 0) :
    1 / (x ^ 2 - w ^ 2) - 1 / (x ^ 2 - w1 ^ 2) = (w ^ 2 - w1 ^ 2) / ((x ^ 2 - w ^ 2) * (x ^ 2 - w1 ^ 2)) := by
  field_simp
  ring

/-- When the squared frequency w² equals (w1² + pW²)/(1 + p), the ratio (w² − w1²)/(W² − w²) of the error bound to T₁ is p. -/
theorem error_bound_ratio_at_range_limit (w1 W p : ℝ) (hw1 : 0 < w1) (hW : 0 < W) (hp : 0 < p)
    (hne : W ^ 2 - (w1 ^ 2 + p * W ^ 2) / (1 + p) ≠ 0) :
    ((w1 ^ 2 + p * W ^ 2) / (1 + p) - w1 ^ 2) / (W ^ 2 - (w1 ^ 2 + p * W ^ 2) / (1 + p)) = p := by
  grind

/-- The factor 1 + (w² − w1²)/(W² − w²), by which an error in the anchor value is multiplied in the second edge, equals (W² − w1²)/(W² − w²). -/
theorem second_edge_anchor_error_factor (w w1 W : ℝ) (hw : 0 < w) (hw1 : 0 < w1) (hW : 0 < W) (hne : W ^ 2 - w ^ 2 ≠ 0) :
    1 + (w ^ 2 - w1 ^ 2) / (W ^ 2 - w ^ 2) = (W ^ 2 - w1 ^ 2) / (W ^ 2 - w ^ 2) := by
  field_simp
  ring

/-- The dispersion kernel 1/(x² − w²) minus its value at the cutoff x = W is a single fraction with numerator W² − x². -/
theorem kernel_difference_from_cutoff (x w W : ℝ) (hx : 0 < x) (hw : 0 < w) (hW : 0 < W) (hne : x ^ 2 - w ^ 2 ≠ 0)
    (hne1 : W ^ 2 - w ^ 2 ≠ 0) (hne2 : (x ^ 2 - w ^ 2) * (W ^ 2 - w ^ 2) ≠ 0) :
    1 / (x ^ 2 - w ^ 2) - 1 / (W ^ 2 - w ^ 2) = (W ^ 2 - x ^ 2) / ((x ^ 2 - w ^ 2) * (W ^ 2 - w ^ 2)) := by
  field_simp
  ring

/-- The difference of the reciprocal Lorentz denominators at y and v, divided by y² − v², equals −(y² + v² − 2aj² + cj²) over the product of the two Lorentz denominators. -/
theorem lorentz_reciprocal_difference_quotient (y v aj cj : ℝ) (hy : 0 < y) (hv : 0 < v) (haj : 0 < aj) (hcj : 0 < cj)
    (hne : y ^ 2 - v ^ 2 ≠ 0) (hne1 : (aj ^ 2 - y ^ 2) ^ 2 + cj ^ 2 * y ^ 2 ≠ 0)
    (hne2 : (aj ^ 2 - v ^ 2) ^ 2 + cj ^ 2 * v ^ 2 ≠ 0)
    (hne3 : ((aj ^ 2 - y ^ 2) ^ 2 + cj ^ 2 * y ^ 2) * ((aj ^ 2 - v ^ 2) ^ 2 + cj ^ 2 * v ^ 2) ≠ 0) :
    (1 / ((aj ^ 2 - y ^ 2) ^ 2 + cj ^ 2 * y ^ 2) - 1 / ((aj ^ 2 - v ^ 2) ^ 2 + cj ^ 2 * v ^ 2)) / (y ^ 2 - v ^ 2) = (-(y ^ 2 + v ^ 2 - 2 * aj ^ 2 + cj ^ 2)) / (((aj ^ 2 - y ^ 2) ^ 2 + cj ^ 2 * y ^ 2) * ((aj ^ 2 - v ^ 2) ^ 2 + cj ^ 2 * v ^ 2)) := by
  field_simp
  ring

end KernelIdentitiesForASubtractedKramers
